import Mathlib

/-!
# Conductance factor of a slice in a tapered line with sidewall scattering

A conducting line of length L has a symmetric trapezoidal cross-section and is divided into horizontal slices of thickness dz. In the theorems, w > 0 is the width of a slice and k > 0 is a length that measures sidewall scattering. The model assumes that a slice has resistivity ρ₀(1 + k/w), where ρ₀ is the wide-line value, and that the top and bottom faces add no resistivity. With equipotential end faces, all slices see the same axial field, so their conductances add. Each slice contributes f dz/(ρ₀L), where the conductance factor f = w²/(w + k) has the dimension of a length. The theorems give a decomposition of f, used to integrate over the slices, and the derivative of f with respect to k at fixed w.
-/

open Real

namespace ConductanceFactorOfASliceIn

/-- For positive slice width w and scattering length k, the conductance factor w²/(w + k) equals w − k + k²/(w + k). -/
theorem slice_conductance_factor_decomposition (w k : ℝ) (hw : 0 < w) (hk : 0 < k) :
    w ^ 2 / (w + k) = w - k + k ^ 2 / (w + k) := by
  field_simp
  ring

/-- For positive w and k, the derivative of the conductance factor f = w²/(w + k) with respect to the scattering length k, at fixed slice width w, equals −f/(w + k). -/
theorem slice_conductance_factor_deriv_scattering_length (w k : ℝ) (hw : 0 < w) (hk : 0 < k) :
    deriv (fun k ↦ w ^ 2 / (w + k)) k = (-(w ^ 2 / (w + k))) / (w + k) := by
  have hder : HasDerivAt (fun k ↦ w ^ 2 / (w + k)) _ k :=
    (hasDerivAt_const _ (w ^ 2)).fun_div ((hasDerivAt_id' _).const_add w) (by positivity)
  rw [hder.deriv]
  field_simp
  ring

end ConductanceFactorOfASliceIn
